import Mathlib

/-!
# Depth of a barrier trap from random-telegraph times

A point trap in an AlGaN barrier of thickness dd lies at distance zz from a GaN transistor's electron gas (channel). It captures and emits one electron at rates kc and ke, obeying detailed balance with one reservoir; R = ke/kc is mean capture time over mean emission time. Barrier charges are fixed. t is time, p0 the initial filling probability, g0 and g1 the empty and filled degeneracies, th = kT, qq the elementary charge, Vs the gate voltage (or its change). Ej is a channel state's energy, EF the channel Fermi level, et its height above the interface's GaN conduction-band edge, Bo the conduction-band offset, Ph the Schottky barrier energy, Eb the trap's fixed binding energy below the local band edge. The channel's constant response length is dl = (ε/qq²)·d(et)/dn (ε barrier permittivity, n sheet density); pinning means constant et.
-/

open Real

namespace DepthOfABarrierTrapFrom

/-- The filling probability p(t) = kc/(kc + ke) + (p0 − kc/(kc + ke))·exp(−(kc + ke)t) satisfies the rate equation dp/dt = kc(1 − p) − ke·p. -/
theorem filling_probability_solves_rate_equation (t kc ke p0 : ℝ) (ht : 0 < t) (hkc : 0 < kc) (hke : 0 < ke) (hp0 : 0 < p0) :
    deriv (fun t ↦ kc / (kc + ke) + (p0 - kc / (kc + ke)) * exp ((-(kc + ke)) * t)) t = kc * (1 - (kc / (kc + ke) + (p0 - kc / (kc + ke)) * exp ((-(kc + ke)) * t))) - ke * (kc / (kc + ke) + (p0 - kc / (kc + ke)) * exp ((-(kc + ke)) * t)) := by
  have hder : HasDerivAt (fun t ↦ kc / (kc + ke) + (p0 - kc / (kc + ke)) * exp ((-(kc + ke)) * t)) _ t :=
    (((hasDerivAt_id' _).const_mul (-(kc + ke))).exp.const_mul (p0 - kc / (kc + ke))).const_add (kc / (kc + ke))
  rw [hder.deriv]
  field_simp
  ring

/-- The probability that a channel state is vacant equals its Fermi–Dirac occupation times exp((Ej − EF)/th). -/
theorem fermi_dirac_vacancy_eq_occupation_mul_exp (Ej EF th : ℝ) (hEj : 0 < Ej) (hEF : 0 < EF) (hth : 0 < th) :
    1 - 1 / (1 + exp ((Ej - EF) / th)) = exp ((Ej - EF) / th) / (1 + exp ((Ej - EF) / th)) := by
  field_simp
  ring

/-- For exchange with the gate, take R = (g0/g1)·exp(E/th), where E is the trap level measured from the gate's Fermi level, written for a pinned channel and a straight band edge across the barrier. The derivative of ln R with respect to the gate voltage is then (qq/th)(1 − zz/dd). -/
theorem log_time_ratio_slope_for_gate_exchange (g0 g1 th dd zz qq Vs et Bo Ph Eb : ℝ) (hg0 : 0 < g0) (hg1 : 0 < g1) (hth : 0 < th)
    (hdd : 0 < dd) (hzz : 0 < zz) (hqq : 0 < qq) (hVs : 0 < Vs) (het : 0 < et) (hBo : 0 < Bo)
    (hPh : 0 < Ph) (hEb : 0 < Eb) :
    deriv (fun Vs ↦ log (g0 / g1 * exp ((Bo - et + (Ph - qq * Vs - Bo + et) * zz / dd - Eb + qq * Vs) / th))) Vs = qq / th * (1 - zz / dd) := by
  have hder : HasDerivAt (fun Vs ↦ log (g0 / g1 * exp ((Bo - et + (Ph - qq * Vs - Bo + et) * zz / dd - Eb + qq * Vs) / th))) _ Vs :=
    ((((((((((((hasDerivAt_id' _).const_mul qq).const_sub Ph).sub_const Bo).add_const et).mul_const zz).div_const dd).const_add (Bo - et)).sub_const Eb).fun_add ((hasDerivAt_id' _).const_mul qq)).div_const th).exp.const_mul (g0 / g1)).log (by positivity)
  rw [hder.deriv]
  field_simp
  ring

/-- For a channel with response length dl, take the shift of the trap level under a gate-voltage change Vs to be −(1 − zz/dd)·qq·Vs·dl/(dd + dl) − (zz/dd)·qq·Vs. This shift divided by th, which is the change of ln R for exchange with the channel, has the derivative −(qq/th)(zz + dl)/(dd + dl) with respect to Vs. -/
theorem trap_level_shift_slope_for_unpinned_channel (th dd zz qq Vs dl : ℝ) (hth : 0 < th) (hdd : 0 < dd) (hzz : 0 < zz) (hqq : 0 < qq)
    (hVs : 0 < Vs) (hdl : 0 < dl) :
    deriv (fun Vs ↦ ((-(1 - zz / dd)) * qq * Vs * dl / (dd + dl) - zz / dd * qq * Vs) / th) Vs = (-(qq / th)) * (zz + dl) / (dd + dl) := by
  have hder : HasDerivAt (fun Vs ↦ ((-(1 - zz / dd)) * qq * Vs * dl / (dd + dl) - zz / dd * qq * Vs) / th) _ Vs :=
    (((((hasDerivAt_id' _).const_mul ((-(1 - zz / dd)) * qq)).mul_const dl).div_const (dd + dl)).fun_sub ((hasDerivAt_id' _).const_mul (zz / dd * qq))).div_const th
  rw [hder.deriv]
  field_simp
  ring

/-- The apparent depth dd(zz + dl)/(dd + dl), obtained by treating a channel with response length dl as pinned, minus the true depth zz equals dl(dd − zz)/(dd + dl). -/
theorem apparent_depth_minus_true_depth (dd zz dl : ℝ) (hdd : 0 < dd) (hzz : 0 < zz) (hdl : 0 < dl) :
    dd * (zz + dl) / (dd + dl) - zz = dl * (dd - zz) / (dd + dl) := by
  field_simp
  ring

/-- With the apparent depth z_a = dd(zz + dl)/(dd + dl), the true depth is zz = z_a − dl(1 − z_a/dd). -/
theorem true_depth_from_apparent_depth (dd zz dl : ℝ) (hdd : 0 < dd) (hzz : 0 < zz) (hdl : 0 < dl) :
    dd * (zz + dl) / (dd + dl) - dl * (1 - (zz + dl) / (dd + dl)) = zz := by
  field_simp
  ring

end DepthOfABarrierTrapFrom
